import Mathlib

/-!
# Lattice translation and position commutators for an electron in a superlattice

An electron moves along the axis of a superlattice. The translation operator T shifts its wave function by one lattice period, (Tψ)(x) = ψ(x + b). The commutator of T with x enters the equation of motion of ⟨T⟩ in a uniform electric field, and the commutator with x² enters when the field has a constant gradient. Here both commutators act on one particular unnormalised wave function, ψ(x) = x exp(−x²). In the theorems, x is the electron's position and b is the lattice period, both measured in the same fixed unit of length and both taken as positive.
-/

open Real

namespace LatticeTranslationAndPositionCommutatorsFor

/-- For the wave function ψ(x) = x exp(−x²), the commutator of position with translation by one period satisfies [x, T]ψ = −b Tψ at every positive x. -/
theorem commutator_of_position_and_translation_on_x_mul_gaussian (x b : ℝ) (hx : 0 < x) (hb : 0 < b) :
    x * ((x + b) * exp (-(x + b) ^ 2)) - (x + b) * ((x + b) * exp (-(x + b) ^ 2)) = (-b) * ((x + b) * exp (-(x + b) ^ 2)) := by
  ring

/-- For the wave function ψ(x) = x exp(−x²), the commutator of the squared position with translation by one period satisfies [x², T]ψ = −b (xT + Tx)ψ at every positive x. -/
theorem commutator_of_position_squared_and_translation_on_x_mul_gaussian (x b : ℝ) (hx : 0 < x) (hb : 0 < b) :
    x ^ 2 * ((x + b) * exp (-(x + b) ^ 2)) - (x + b) ^ 2 * ((x + b) * exp (-(x + b) ^ 2)) = (-b) * (x * ((x + b) * exp (-(x + b) ^ 2)) + (x + b) * ((x + b) * exp (-(x + b) ^ 2))) := by
  ring

end LatticeTranslationAndPositionCommutatorsFor
